import Mathlib

/-!
# Dimer binding and resonance width near a narrow Feshbach resonance

Two atoms of reduced mass mu are near a narrow s-wave Feshbach resonance: a zero-range coupling gc connects free open-channel motion to one closed-channel state. hb is ħ, Rg is the resonance length R*, and Ee is the coupling energy E* = ħ²/(2·mu·R*²). Dd is the shifted closed level's energy distance from threshold, D = δμ·|B−B₀| (magnetic-moment difference δμ, field B, resonance field B₀).

Below resonance, the dimer's binding energy E_b = ħ²κ²/(2·mu) obeys D = E_b + √(E*·E_b). Its closed-channel fraction Z (Zf) equals dE_b/dD by the Hellmann–Feynman theorem. Above resonance, the phase shift δ₀ at energy E obeys sin²δ₀ = E*·E/((E−D)²+E*·E).

Only the last theorem includes an energy-independent background scattering length a_bg, giving D = E_b + √(E*·E_b)/(1−κ·a_bg). There t = R*·κ and rho = a_bg/R*, so E_b/E* = t².
-/

open Real

namespace DimerBindingAndResonanceWidthNear

/-- With the resonance length R* = πħ⁴/(mu²·gc²), the coupling energy ħ²/(2·mu·R*²) equals mu³·gc⁴/(2π²ħ⁶). -/
theorem coupling_energy_in_terms_of_mass_and_coupling (mu gc hb Rg : ℝ) (hmu : 0 < mu) (hgc : 0 < gc) (hhb : 0 < hb)
    (eRg : Rg = π * hb ^ 4 / (mu ^ 2 * gc ^ 2)) :
    hb ^ 2 / (2 * mu * Rg ^ 2) = mu ^ 3 * gc ^ 4 / (2 * π ^ 2 * hb ^ 6) := by
  subst eRg
  field_simp

/-- At fixed E*, the derivative of the binding energy E_b = E*·(√(1 + 4D/E*) − 1)²/4 with respect to the depth D equals the closed-channel fraction Z = 1 − 1/√(1 + 4D/E*). -/
theorem binding_energy_depth_derivative_eq_closed_channel_fraction (Dd Ee Zf : ℝ) (hDd : 0 < Dd) (hEe : 0 < Ee) (eZf : Zf = 1 - 1 / √(1 + 4 * Dd / Ee)) :
    deriv (fun Dd ↦ Ee * (√(1 + 4 * Dd / Ee) - 1) ^ 2 / 4) Dd = Zf := by
  subst eZf
  have hder : HasDerivAt (fun Dd ↦ Ee * (√(1 + 4 * Dd / Ee) - 1) ^ 2 / 4) _ Dd :=
    ((((((((hasDerivAt_id' _).const_mul 4).div_const Ee).const_add 1).sqrt (by positivity)).sub_const 1).fun_pow 2).const_mul Ee).div_const 4
  rw [hder.deriv]
  field_simp
  ring

/-- At fixed D, the full width at half maximum W = √(E*·(4D + E*)) of the peak of sin²δ₀ has the logarithmic derivative ∂ln W/∂ln E* = (2D + E*)/(4D + E*). -/
theorem log_derivative_of_peak_width_in_coupling_energy (Dd Ee : ℝ) (hDd : 0 < Dd) (hEe : 0 < Ee) :
    Ee * deriv (fun Ee ↦ log (Ee * (4 * Dd + Ee)) / 2) Ee = (2 * Dd + Ee) / (4 * Dd + Ee) := by
  have hder : HasDerivAt (fun Ee ↦ log (Ee * (4 * Dd + Ee)) / 2) _ Ee :=
    (((hasDerivAt_id' _).fun_mul ((hasDerivAt_id' _).const_add (4 * Dd))).log (by positivity)).div_const 2
  rw [hder.deriv]
  field_simp
  ring

/-- With background scattering, D/E* = t² + t/(1 − rho·t), and its t-derivative divided by 2t is dD/dE_b. For rho·t ≠ 1, the quantity dD/dE_b − 1, which is the open-to-closed-channel ratio (1 − Z)/Z, equals 1/(2t·(1 − rho·t)²). -/
theorem open_to_closed_channel_ratio_with_background_scattering (t rho : ℝ) (ht : 0 < t) (hrho : 0 < rho) (hne : 1 - rho * t ≠ 0)
    (hne1 : 2 * t * (1 - rho * t) ^ 2 ≠ 0) :
    deriv (fun t ↦ t ^ 2 + t / (1 - rho * t)) t / (2 * t) - 1 = 1 / (2 * t * (1 - rho * t) ^ 2) := by
  have hder : HasDerivAt (fun t ↦ t ^ 2 + t / (1 - rho * t)) _ t :=
    ((hasDerivAt_id' _).fun_pow 2).fun_add ((hasDerivAt_id' _).fun_div (((hasDerivAt_id' _).const_mul rho).const_sub 1) hne)
  rw [hder.deriv]
  field_simp
  ring

end DimerBindingAndResonanceWidthNear
